import Mathlib

/-!
# Screened ion interaction in a simple metal: second-order energy and pair potential at wavenumber q

Ions in a simple metal sit in a uniform gas of valence electrons, which responds linearly to their weak, local potential; the energy is kept to second order in that potential. At wavenumber q > 0, w0 is the magnitude of the form factor, the Fourier integral of one ion's unscreened potential energy for an electron divided by vol, and ep is the static dielectric function of the gas. The volume per ion is vol, the valence is zz, and ee is the squared elementary charge in Gaussian units. In the model with explicit formulas, the potential energy of an electron at distance r from an ion is zero inside the core radius b and −zz·ee/r outside, and the dielectric function is the Thomas–Fermi form 1 + k0²/q², with k0 the screening wavenumber.
-/

open Real

namespace ScreenedIonInteractionInASimple

/-- Half of vol·w0² times the density response (1/ep − 1)/(4π·ee/q²) equals the energy-wavenumber characteristic −(vol·q²/(8π·ee))·w0²·(1 − 1/ep). -/
theorem energy_wavenumber_characteristic_from_density_response (q w0 ep vol ee : ℝ) (hq : 0 < q) (hw0 : 0 < w0) (hep : 0 < ep) (hvol : 0 < vol)
    (hee : 0 < ee) :
    vol / 2 * w0 ^ 2 * (1 / ep - 1) / (4 * π * ee / q ^ 2) = (-(vol * q ^ 2 / (8 * π * ee))) * w0 ^ 2 * (1 - 1 / ep) := by
  field_simp
  ring

/-- For empty-core ions in a Thomas–Fermi gas, the transform of the direct ion–ion repulsion plus 2·vol times the energy-wavenumber characteristic equals (4π·zz²·ee/q²)·[1 − cos²(q·b)·k0²/(q² + k0²)]. This sum is the Fourier transform of the screened pair potential. -/
theorem pair_potential_transform_empty_core_thomas_fermi (q b k0 vol ee zz : ℝ) (hq : 0 < q) (hb : 0 < b) (hk0 : 0 < k0) (hvol : 0 < vol)
    (hee : 0 < ee) (hzz : 0 < zz) :
    4 * π * zz ^ 2 * ee / q ^ 2 + 2 * vol * ((-(vol * q ^ 2 / (8 * π * ee))) * (4 * π * zz * ee * cos (q * b) / (vol * q ^ 2)) ^ 2 * (1 - 1 / (1 + k0 ^ 2 / q ^ 2))) = 4 * π * zz ^ 2 * ee / q ^ 2 * (1 - (cos (q * b)) ^ 2 * k0 ^ 2 / (q ^ 2 + k0 ^ 2)) := by
  field_simp
  ring

end ScreenedIonInteractionInASimple
